import Mathlib

/-!
# Cavity polaritons of molecules with a quartic anharmonicity

Identical molecules with a harmonic well plus a small x⁴ term, and dipoles linear in their displacement x, couple to one lossless cavity mode at zero temperature, dipole self-energy included. The angular frequencies w, wc and wp belong to the molecular fundamental, the cavity and the collective coupling. Sg and Dg are the sum and difference of the harmonic polariton frequencies. For two molecules, ya = (x₁+x₂)/√2 and yb = (x₁−x₂)/√2 are the bright and dark coordinates. In the coupled harmonic ground state, v is the variance of one molecule's x, and s² is one polariton's contribution to it. The overtone at 3w has oscillator strength f, leaving 1−f to the fundamental. For lines of frequencies ωₙ and strengths fₙ, the weak-coupling zero-point shift is proportional to Σfₙ/(ωₙ+wc). For many linearly responding molecules, the mode frequencies ω obey ω²−wc² = wp²ω²Σfₙ/(ω²−ωₙ²), and z = ω²/w².
-/

open Real

namespace CavityPolaritonsOfMoleculesWithA

/-- For two molecules, x₁⁴ + x₂⁴ written in the bright and dark coordinates (both taken positive) equals (ya⁴ + 6ya²yb² + yb⁴)/2, which contains a mixed term. -/
theorem quartic_term_mixes_bright_and_dark_coordinates (ya yb : ℝ) (hya : 0 < ya) (hyb : 0 < yb) :
    ((ya + yb) ^ 4 + (ya - yb) ^ 4) / 4 = (ya ^ 4 + 6 * ya ^ 2 * yb ^ 2 + yb ^ 4) / 2 := by
  ring

/-- At fixed wc and wp, the derivative of the harmonic upper polariton frequency (Sg + Dg)/2 with respect to the molecular frequency w is ((w + wc)/Sg + (w − wc)/Dg)/2. -/
theorem upper_polariton_derivative_wrt_molecular_frequency (w wc wp Dg Sg : ℝ) (hw : 0 < w) (hwc : 0 < wc) (hwp : 0 < wp) (hne : Dg ≠ 0)
    (eDg : Dg = √((w - wc) ^ 2 + wp ^ 2)) (eSg : Sg = √((w + wc) ^ 2 + wp ^ 2)) :
    deriv (fun w ↦ (√((w + wc) ^ 2 + wp ^ 2) + √((w - wc) ^ 2 + wp ^ 2)) / 2) w = ((w + wc) / Sg + (w - wc) / Dg) / 2 := by
  subst eSg eDg
  have hder : HasDerivAt (fun w ↦ (√((w + wc) ^ 2 + wp ^ 2) + √((w - wc) ^ 2 + wp ^ 2)) / 2) _ w :=
    ((((((hasDerivAt_id' _).add_const wc).fun_pow 2).add_const (wp ^ 2)).sqrt (by positivity)).fun_add (((((hasDerivAt_id' _).sub_const wc).fun_pow 2).add_const (wp ^ 2)).sqrt (by positivity))).div_const 2
  rw [hder.deriv]
  ring

/-- With one quantum in a polariton, the three terms of ⟨x⁴⟩ that come from splitting x into that polariton's part and a Gaussian remainder of variance v − s² add up to 3v² + 12s²v. -/
theorem fourth_moment_terms_with_one_polariton_quantum (s v : ℝ) (hs : 0 < s) (hv : 0 < v) :
    15 * s ^ 4 + 18 * s ^ 2 * (v - s ^ 2) + 3 * (v - s ^ 2) ^ 2 = 3 * v ^ 2 + 12 * s ^ 2 * v := by
  ring

/-- Moving the oscillator strength f from the fundamental at w to the overtone at 3w changes the sum Σfₙ/(ωₙ + wc) of the weak-coupling zero-point shift by the fraction −2wf/(3w + wc) of its single-line value 1/(w + wc). -/
theorem relative_change_of_zero_point_sum_from_overtone (w wc f : ℝ) (hw : 0 < w) (hwc : 0 < wc) (hf : 0 < f) :
    ((1 - f) / (w + wc) + f / (3 * w + wc)) * (w + wc) - 1 = (-2) * w * f / (3 * w + wc) := by
  field_simp
  ring

/-- For z ≠ 9, the factor 1 − f + f(z − 1)/(z − 9), which is the sum over fundamental and overtone in the mode equation multiplied by ω² − w², equals 1 − 8f/(9 − z). -/
theorem overtone_factor_in_polariton_equation (z f : ℝ) (hz : 0 < z) (hf : 0 < f) (hne : z - 9 ≠ 0) (hne1 : 9 - z ≠ 0) :
    1 - f + f * (z - 1) / (z - 9) = 1 - 8 * f / (9 - z) := by
  field_simp
  ring

end CavityPolaritonsOfMoleculesWithA
